import Mathlib

/-!
# Rabi oscillations with quasi-static Gaussian detuning

A spin ½ is driven by a field in the rotating-wave approximation. Its detuning is constant during a run and varies from run to run as a Gaussian with mean zero and rms value s. W is the Rabi frequency at zero detuning, d is the detuning in a single run, here taken as positive, and t is the time since the start of the drive. W, d and s are angular frequencies. In a single run the spin rotates at the frequency √(W² + d²), which for small d/W is approximated by W + d²/(2W). With this approximation, and with the tilt of the rotation axis neglected, the average over the runs oscillates as cos(Wt + φ) with a decaying envelope, where φ = arctan(s²t/W)/2 is the phase shift.
-/

open Real

namespace RabiOscillationsWithQuasiStaticGaussian

/-- The square of the approximate rotation frequency W + d²/(2W) exceeds the square of the exact one, W² + d², by d⁴/(4W²). -/
theorem approx_rabi_frequency_sq_sub_exact_sq (W d : ℝ) (hW : 0 < W) (hd : 0 < d) :
    (W + d ^ 2 / (2 * W)) ^ 2 - (W ^ 2 + d ^ 2) = d ^ 4 / (4 * W ^ 2) := by
  field_simp
  ring

/-- The derivative of the phase shift arctan(s²t/W)/2 with respect to the time t is s²/(2W) divided by 1 + (s²t/W)². This is the amount by which the frequency of the averaged oscillation exceeds W. -/
theorem deriv_phase_shift_of_averaged_oscillation (W s t : ℝ) (hW : 0 < W) (hs : 0 < s) (ht : 0 < t) :
    deriv (fun t ↦ arctan (s ^ 2 * t / W) / 2) t = s ^ 2 / (2 * W) / (1 + (s ^ 2 * t / W) ^ 2) := by
  have hder : HasDerivAt (fun t ↦ arctan (s ^ 2 * t / W) / 2) _ t :=
    (((hasDerivAt_id' _).const_mul (s ^ 2)).div_const W).arctan.div_const 2
  rw [hder.deriv]
  ring

end RabiOscillationsWithQuasiStaticGaussian
